import Mathlib

/-!
# Phonon transmission across a weak interface with randomly missing bonds

Two harmonic crystals with scalar displacements are joined at N surface sites by weak springs. Each spring has stiffness k₀ and is present independently with probability pp.

Amplitudes carry the factor exp(−iωt), and wx is ω. At in-plane wave vector q, a force f on a free surface produces the displacement −g(q)f; ax is −Im g(q). An incident wave produces the free-surface amplitude Ux, taken real. A test force f = i·fx, with fx real, then draws the time-averaged power wx·(fx·Ux − ax·fx²)/2 from the crystal.

For identical crystals, bx is the mean and Vx the variance of −Im g(q) over the surface Brillouin zone. To second order in bond strength, the disorder-averaged transmission divided by 4Nk₀² is the sum of a specular (q-conserving) term pp²·(bx² + Vx) and a diffuse term pp·(1 − pp)·bx².
-/

open Real

namespace PhononTransmissionAcrossAWeakInterface

/-- For positive wx, ax and Ux, the power drawn by the test force has zero derivative with respect to the force amplitude fx at fx = Ux/(2·ax). -/
theorem drawn_power_stationary_in_test_force (wx ax Ux : ℝ) (hwx : 0 < wx) (hax : 0 < ax) (hUx : 0 < Ux) :
    deriv (fun fx ↦ wx * (fx * Ux - ax * fx ^ 2) / 2) (Ux / (2 * ax)) = 0 := by
  have hder : HasDerivAt (fun fx ↦ wx * (fx * Ux - ax * fx ^ 2) / 2) _ (Ux / (2 * ax)) :=
    ((((hasDerivAt_id' _).mul_const Ux).fun_sub (((hasDerivAt_id' _).fun_pow 2).const_mul ax)).const_mul wx).div_const 2
  rw [hder.deriv]
  grind

/-- The specular and diffuse terms of the transmission between identical crystals add up to pp·bx² + pp²·Vx, one part linear and one part quadratic in the bond probability. -/
theorem specular_plus_diffuse_transmission_in_powers_of_bond_probability (pp Vx bx : ℝ) (hpp : 0 < pp) (hVx : 0 < Vx) (hbx : 0 < bx) :
    pp ^ 2 * (bx ^ 2 + Vx) + pp * (1 - pp) * bx ^ 2 = pp * bx ^ 2 + pp ^ 2 * Vx := by
  ring

end PhononTransmissionAcrossAWeakInterface
